import Mathlib

/-!
# Logarithmic sensitivities for arsenic diffusion with clustering in silicon

Arsenic diffuses in strongly extrinsic, uncompensated silicon, where the electron concentration equals the active arsenic concentration C. Two active donors and two electrons form an immobile neutral cluster. In local equilibrium the cluster concentration is kap·C⁴, with equilibrium constant kap, so the total arsenic concentration is C + 2·kap·C⁴. The free donors have diffusivity a·C, with a constant coefficient a. The effective diffusivity, the arsenic flux divided by minus the gradient of the total concentration, is then a·C/(1 + 8·kap·C³).

In a first layer, dd is the effective diffusivity at active concentration x; this gives a = dd·(1 + 8·kap·x³)/x. In a second layer, z is the active concentration. The symbols v = 8·kap·x³ and vz = 8·kap·z³ are the derivatives of the clustered arsenic concentration 2·kap·C⁴ with respect to C, at C = x and C = z.
-/

open Real

namespace LogarithmicSensitivitiesForArsenicDiffusionWith

/-- With dd and x held fixed, the derivative of ln a with respect to ln kap is v/(1 + v), where a is the coefficient obtained from the first layer. -/
theorem diffusivity_coefficient_log_sensitivity_to_equilibrium_constant (x kap dd v : ℝ) (hx : 0 < x) (hkap : 0 < kap) (hdd : 0 < dd) (ev : v = 8 * kap * x ^ 3) :
    kap * deriv (fun kap ↦ log (dd * (1 + 8 * kap * x ^ 3) / x)) kap = v / (1 + v) := by
  subst ev
  have hder : HasDerivAt (fun kap ↦ log (dd * (1 + 8 * kap * x ^ 3) / x)) _ kap :=
    ((((((hasDerivAt_id' _).const_mul 8).mul_const (x ^ 3)).const_add 1).const_mul dd).div_const x).log (by positivity)
  rw [hder.deriv]
  field_simp

/-- With dd and kap held fixed, the derivative of ln a with respect to ln x is (2v − 1)/(1 + v), where a is the coefficient obtained from the first layer. -/
theorem diffusivity_coefficient_log_sensitivity_to_active_concentration (x kap dd v : ℝ) (hx : 0 < x) (hkap : 0 < kap) (hdd : 0 < dd) (ev : v = 8 * kap * x ^ 3) :
    x * deriv (fun x ↦ log (dd * (1 + 8 * kap * x ^ 3) / x)) x = (2 * v - 1) / (1 + v) := by
  subst ev
  have hder : HasDerivAt (fun x ↦ log (dd * (1 + 8 * kap * x ^ 3) / x)) _ x :=
    ((((((hasDerivAt_id' _).fun_pow 3).const_mul (8 * kap)).const_add 1).const_mul dd).fun_div (hasDerivAt_id' _) (by positivity)).log (by positivity)
  rw [hder.deriv]
  field_simp
  ring

/-- The effective diffusivity of the second layer, predicted from the first, is dd·z·(1 + v)/(x·(1 + vz)). With dd, x and z held fixed, the derivative of its logarithm with respect to ln kap is (v − vz)/((1 + v)·(1 + vz)). -/
theorem predicted_effective_diffusivity_log_sensitivity_to_equilibrium_constant (x z kap dd v vz : ℝ) (hx : 0 < x) (hz : 0 < z) (hkap : 0 < kap) (hdd : 0 < dd)
    (ev : v = 8 * kap * x ^ 3) (evz : vz = 8 * kap * z ^ 3) :
    kap * deriv (fun kap ↦ log (dd * z * (1 + 8 * kap * x ^ 3) / (x * (1 + 8 * kap * z ^ 3)))) kap = (v - vz) / ((1 + v) * (1 + vz)) := by
  subst evz ev
  have hder : HasDerivAt (fun kap ↦ log (dd * z * (1 + 8 * kap * x ^ 3) / (x * (1 + 8 * kap * z ^ 3)))) _ kap :=
    ((((((hasDerivAt_id' _).const_mul 8).mul_const (x ^ 3)).const_add 1).const_mul (dd * z)).fun_div (((((hasDerivAt_id' _).const_mul 8).mul_const (z ^ 3)).const_add 1).const_mul x) (by positivity)).log (by positivity)
  rw [hder.deriv]
  field_simp
  ring

end LogarithmicSensitivitiesForArsenicDiffusionWith
